import Mathlib

/-!
# Start-up and steady state of GaN etching in a Cl₂/BCl₃ plasma

A GaN surface is etched in a Cl₂/BCl₃ plasma at constant settings. Each of a fixed number of surface sites holds one Ga or N atom. An exposed Ga atom leaves with probability a per unit time, an exposed N atom with probability b. Each departure exposes a new atom, which is Ga with probability x and N with probability 1 − x. Etching starts at time 0 with the gallium fraction x on the surface.

At time t, th is the fraction of sites holding gallium, and L = (1 − x)a + xb is the rate constant of its exponential relaxation. The steady removal rate, in atoms (Ga and N together) per site and unit time, is law = 1/(x/a + (1 − x)/b). In the steady state, gallium holds the fraction x·law/a of the sites and nitrogen (1 − x)·law/b.
-/

open Real

namespace StartUpAndSteadyStateOf

/-- The exponential expression for the gallium coverage satisfies the gallium balance: its time derivative is the rate at which gallium is newly exposed minus the rate at which it is removed, both per site. -/
theorem gallium_coverage_satisfies_balance (a b t x L th : ℝ) (ha : 0 < a) (hb : 0 < b) (ht : 0 < t) (hx : 0 < x) (hne : L ≠ 0)
    (hne1 : (1 - x) * a + x * b ≠ 0) (eL : L = (1 - x) * a + x * b)
    (eth : th = x * b / L + (x - x * b / L) * exp ((-L) * t)) :
    deriv (fun t ↦ x * b / ((1 - x) * a + x * b) + (x - x * b / ((1 - x) * a + x * b)) * exp ((-((1 - x) * a + x * b)) * t)) t = x * (a * th + b * (1 - th)) - a * th := by
  subst eth eL
  have hder : HasDerivAt (fun t ↦ x * b / ((1 - x) * a + x * b) + (x - x * b / ((1 - x) * a + x * b)) * exp ((-((1 - x) * a + x * b)) * t)) _ t :=
    (((hasDerivAt_id' _).const_mul (-((1 - x) * a + x * b))).exp.const_mul (x - x * b / ((1 - x) * a + x * b))).const_add (x * b / ((1 - x) * a + x * b))
  rw [hder.deriv]
  field_simp
  ring

/-- The removal rate per site of a surface with the composition of the solid exceeds the steady rate by x(1 − x)(a − b)²/L. -/
theorem initial_excess_over_steady_removal_rate (a b x L law : ℝ) (ha : 0 < a) (hb : 0 < b) (hx : 0 < x) (hne : x / a + (1 - x) / b ≠ 0)
    (hne1 : L ≠ 0) (eL : L = (1 - x) * a + x * b) (elaw : law = 1 / (x / a + (1 - x) / b)) :
    x * a + (1 - x) * b - law = x * (1 - x) * (a - b) ^ 2 / L := by
  subst elaw eL
  grind

/-- The number of atoms removed per site is written as the steady rate times t plus a start-up term that saturates exponentially. Its time derivative is the removal rate per site at the gallium coverage th. -/
theorem deriv_removed_atoms_eq_removal_rate (a b t x L th : ℝ) (ha : 0 < a) (hb : 0 < b) (ht : 0 < t) (hx : 0 < x) (hne : L ≠ 0)
    (hne1 : x / a + (1 - x) / b ≠ 0) (hne2 : ((1 - x) * a + x * b) ^ 2 ≠ 0)
    (eL : L = (1 - x) * a + x * b) (eth : th = x * b / L + (x - x * b / L) * exp ((-L) * t)) :
    deriv (fun t ↦ 1 / (x / a + (1 - x) / b) * t + x * (1 - x) * (a - b) ^ 2 / ((1 - x) * a + x * b) ^ 2 * (1 - exp ((-((1 - x) * a + x * b)) * t))) t = a * th + b * (1 - th) := by
  subst eth eL
  have hder : HasDerivAt (fun t ↦ 1 / (x / a + (1 - x) / b) * t + x * (1 - x) * (a - b) ^ 2 / ((1 - x) * a + x * b) ^ 2 * (1 - exp ((-((1 - x) * a + x * b)) * t))) _ t :=
    ((hasDerivAt_id' _).const_mul (1 / (x / a + (1 - x) / b))).fun_add ((((hasDerivAt_id' _).const_mul (-((1 - x) * a + x * b))).exp.const_sub 1).const_mul (x * (1 - x) * (a - b) ^ 2 / ((1 - x) * a + x * b) ^ 2))
  rw [hder.deriv]
  grind

/-- The logarithmic derivative of the steady removal rate with respect to ln b, at fixed a and x, equals the steady nitrogen coverage. -/
theorem log_sensitivity_to_nitrogen_constant_eq_nitrogen_coverage (a b x law : ℝ) (ha : 0 < a) (hb : 0 < b) (hx : 0 < x) (hne : x / a + (1 - x) / b ≠ 0)
    (elaw : law = 1 / (x / a + (1 - x) / b)) :
    b * deriv (fun b ↦ log (1 / (x / a + (1 - x) / b))) b = (1 - x) * law / b := by
  subst elaw
  have hder : HasDerivAt (fun b ↦ log (1 / (x / a + (1 - x) / b))) _ b :=
    ((hasDerivAt_const _ 1).fun_div (((hasDerivAt_const _ (1 - x)).fun_div (hasDerivAt_id' _) (by positivity)).const_add (x / a)) hne).log (by positivity)
  rw [hder.deriv]
  field_simp
  ring

end StartUpAndSteadyStateOf
